import Mathlib

/-!
# Sensitivity of hard-sphere collision estimates to flight data

Sputtered atoms fly through a uniform, unbounded gas of heavier atoms. Collisions are binary, independent and elastic between smooth hard spheres, and each gas atom is at rest before it is struck. Two sample means over many trajectories are known: L is the mean length of the flight before the first collision, and H is the mean projection of the second flight on the initial direction. The number density of the gas is u. H/L estimates the mean cosine of the deflection angle in one collision. From these data, 3H/(2L) estimates the mass ratio of sputtered atom to gas atom, 1/√(πuL) the distance between centres at contact, and L²/(L − H) the mean displacement along the initial direction, summed over all flights.
-/

open Real

namespace SensitivityOfHardSphereCollisionEstimates

/-- At fixed H, the relative change of the mass-ratio estimate 3H/(2L) per relative change of the mean first flight length L is −1, to first order. -/
theorem mass_ratio_relative_sensitivity_to_flight_length (L H : ℝ) (hL : 0 < L) (hH : 0 < H) :
    L * deriv (fun L ↦ log (3 * H / (2 * L))) L = -1 := by
  have hder : HasDerivAt (fun L ↦ log (3 * H / (2 * L))) _ L :=
    ((hasDerivAt_const _ (3 * H)).fun_div ((hasDerivAt_id' _).const_mul 2) (by positivity)).log (by positivity)
  rw [hder.deriv]
  field_simp
  ring

/-- At fixed number density, the relative change of the collision-diameter estimate 1/√(πuL) per relative change of the mean first flight length L is −1/2, to first order. -/
theorem collision_diameter_relative_sensitivity_to_flight_length (u L : ℝ) (hu : 0 < u) (hL : 0 < L) :
    L * deriv (fun L ↦ log (1 / √(π * u * L))) L = (-1) / 2 := by
  have hder : HasDerivAt (fun L ↦ log (1 / √(π * u * L))) _ L :=
    ((hasDerivAt_const _ 1).fun_div (((hasDerivAt_id' _).const_mul (π * u)).sqrt (by positivity)) (by positivity)).log (by positivity)
  rw [hder.deriv]
  field_simp
  rw [Real.sq_sqrt (by positivity)]
  ring

/-- For L ≠ H, the derivative of the total displacement estimate L²/(L − H) with respect to the mean first flight length L, at fixed H, is (1 − 2H/L)/(1 − H/L)². -/
theorem deriv_total_displacement_wrt_flight_length (L H : ℝ) (hL : 0 < L) (hH : 0 < H) (hne : L - H ≠ 0) (hne1 : (1 - H / L) ^ 2 ≠ 0) :
    deriv (fun L ↦ L ^ 2 / (L - H)) L = (1 - 2 * H / L) / (1 - H / L) ^ 2 := by
  have hder : HasDerivAt (fun L ↦ L ^ 2 / (L - H)) _ L :=
    ((hasDerivAt_id' _).fun_pow 2).fun_div ((hasDerivAt_id' _).sub_const H) hne
  rw [hder.deriv]
  field_simp
  ring

/-- For L ≠ H, the derivative of the total displacement estimate L²/(L − H) with respect to the mean projection H of the second flight, at fixed L, is 1/(1 − H/L)². -/
theorem deriv_total_displacement_wrt_second_flight_projection (L H : ℝ) (hL : 0 < L) (hH : 0 < H) (hne : L - H ≠ 0) (hne1 : (1 - H / L) ^ 2 ≠ 0) :
    deriv (fun H ↦ L ^ 2 / (L - H)) H = 1 / (1 - H / L) ^ 2 := by
  have hder : HasDerivAt (fun H ↦ L ^ 2 / (L - H)) _ H :=
    (hasDerivAt_const _ (L ^ 2)).fun_div ((hasDerivAt_id' _).const_sub L) hne
  rw [hder.deriv]
  field_simp
  ring

end SensitivityOfHardSphereCollisionEstimates
